import Mathlib

/-!
# Oxygen demand and fluorine limits in carbon-balanced nitride etching

A silicon nitride film SiN_z is etched in a steady state by a gas CH_xF_y with added O₂, and these are the only sources of the six elements. All fluorine and all silicon leave as SiF₄, and all nitrogen leaves as HCN. The remaining carbon leaves as CO, which takes up all the oxygen, and the remaining hydrogen leaves as H₂.

Here z is the number of nitrogen atoms per silicon atom in the film, and y is the number of fluorine atoms per molecule of etch gas, treated as a real variable. The atom balances give (1 − z·y/4)/2 as the number of O₂ molecules required per consumed molecule of etch gas. Enough carbon to bind all released nitrogen as HCN requires y ≤ 4/z. Enough hydrogen requires y ≤ 16/(4 + z) for substituted methanes, where x = 4 − y.
-/

open Real

namespace OxygenDemandAndFluorineLimitsIn

/-- The derivative of the required number of O₂ molecules per consumed molecule of etch gas with respect to the fluorine number y is −z/8. -/
theorem deriv_required_oxygen_wrt_fluorine_number (y z : ℝ) (hy : 0 < y) (hz : 0 < z) :
    deriv (fun y ↦ (1 - z * y / 4) / 2) y = (-z) / 8 := by
  have hder : HasDerivAt (fun y ↦ (1 - z * y / 4) / 2) _ y :=
    ((((hasDerivAt_id' _).const_mul z).div_const 4).const_sub 1).div_const 2
  rw [hder.deriv]
  ring

/-- For substituted methanes, the upper limit on the fluorine number set by carbon minus the one set by hydrogen equals 4(4 − 3z)/(z(4 + z)). -/
theorem carbon_limit_sub_hydrogen_limit (z : ℝ) (hz : 0 < z) :
    4 / z - 16 / (4 + z) = 4 * (4 - 3 * z) / (z * (4 + z)) := by
  field_simp
  ring

end OxygenDemandAndFluorineLimitsIn
